import Mathlib

/-!
# Reaction–diffusion splitting in the stiff limit: reference rate and step factor

A species is either mobile, with diffusivity Dm, or bound, with constant capture and release rates a and b. Set Λ = a + b; ps = b/Λ is the equilibrium mobile fraction. For a mode of wavenumber k, set κ = Dm k² and r = κ/Λ. The mode's slow decay rate γ is the smaller root of γ² − (κ + Λ)γ + ps κΛ = 0, so γ/κ = 2 ps/(1 + r + √((1 + r)² − 4 ps r)). The stiff limit is r = 0.

A split solver alternates exact diffusion steps of length h with reaction steps that fully restore the mobile fraction ps. With q = Dm k² h, each step multiplies the mode by gs = 1 − ps(1 − exp(−q)), and ws = ps exp(−q)/gs is the mobile fraction at the end of the diffusion step.
-/

open Real

namespace ReactionDiffusionSplittingInTheStiff

/-- The expression for γ/κ of the unsplit equations, evaluated at r = κ/Λ = 0, equals the mobile fraction ps. -/
theorem unsplit_rate_ratio_at_stiff_limit_eq_mobile_fraction (ps : ℝ) (hps : 0 < ps) (hne : 1 + 0 + √((1 + 0) ^ 2 - 4 * ps * 0) ≠ 0) :
    2 * ps / (1 + 0 + √((1 + 0) ^ 2 - 4 * ps * 0)) = ps := by
  norm_num

/-- For ps > 0, q > 0 and gs ≠ 0, the derivative of ln gs with respect to q, at fixed ps, is −ws, minus the mobile fraction at the end of the diffusion step. -/
theorem deriv_log_step_factor_eq_neg_mobile_fraction_after_diffusion (ps q gs ws : ℝ) (hps : 0 < ps) (hq : 0 < q) (hne : gs ≠ 0)
    (egs : gs = 1 - ps * (1 - exp (-q))) (ews : ws = ps * exp (-q) / gs) :
    deriv (fun q ↦ log (1 - ps * (1 - exp (-q)))) q = -ws := by
  subst ews egs
  have hder : HasDerivAt (fun q ↦ log (1 - ps * (1 - exp (-q)))) _ q :=
    ((((hasDerivAt_id' _).fun_neg.exp.const_sub 1).const_mul ps).const_sub 1).log (by positivity)
  rw [hder.deriv]
  ring

end ReactionDiffusionSplittingInTheStiff
